import Mathlib

/-!
# Algebraic steps toward the effective permittivity of a fine two-material superlattice

Light of vacuum wavelength ls travels normally through an infinite stack, period Ps, of two lossless, nonmagnetic materials with indices n1, n2 and thickness fractions f, g = 1−f. The mean permittivity is eb; De = n1²−n2², Dd = f²g²De², xi = 2π·Ps/ls. The layers' phase thicknesses are pa and pb. Fd, half the trace of one period's transfer matrix, is the cosine of the Bloch phase per period. Abbreviations: p = n1²f², q = n2²g², r = (n1²+n2²)fg. The lowest band's effective permittivity expands as eb + (Dd/12)·xi² + …. With t the depth in periods from the start of layer 1, W(t) integrates permittivity minus eb from 0 to t. The transfer matrix for the fields (E, Z₀H) between neighbouring midplanes of material 1 has upper right entry i·xi·(1 − bet·xi² + …), Z₀ being the vacuum impedance.
-/

open Real

namespace AlgebraicStepsTowardTheEffectivePermittivity

/-- The sum p + q + r equals the mean permittivity eb = f·n1² + g·n2². -/
theorem p_add_q_add_r_eq_mean_permittivity (n1 n2 f g eb p q r : ℝ) (hn1 : 0 < n1) (hn2 : 0 < n2) (hf : 0 < f) (eg : g = 1 - f)
    (eeb : eb = f * n1 ^ 2 + g * n2 ^ 2) (ep : p = n1 ^ 2 * f ^ 2) (eq : q = n2 ^ 2 * g ^ 2)
    (er : r = (n1 ^ 2 + n2 ^ 2) * f * g) :
    p + q + r = eb := by
  subst er eq ep eeb eg
  ring

/-- For phase thicknesses pa = xi·n1·f and pb = xi·n2·g ≠ 0, the half trace Fd = cos pa·cos pb − ½(n1/n2 + n2/n1)·sin pa·sin pb equals cos pa·cos pb − (r·xi²/2)·(sin pa/pa)·(sin pb/pb). -/
theorem half_trace_in_terms_of_sine_quotients (xi n1 n2 f pa g pb Fd r : ℝ) (hxi : 0 < xi) (hn1 : 0 < n1) (hn2 : 0 < n2) (hf : 0 < f)
    (hne : pb ≠ 0) (epa : pa = xi * n1 * f) (eg : g = 1 - f) (epb : pb = xi * n2 * g)
    (eFd : Fd = cos pa * cos pb - (n1 / n2 + n2 / n1) * sin pa * sin pb / 2)
    (er : r = (n1 ^ 2 + n2 ^ 2) * f * g) :
    Fd = cos pa * cos pb - r * xi ^ 2 / 2 * sin pa / pa * sin pb / pb := by
  subst er eFd epb eg epa
  grind

/-- The combination r² − 4pq equals Dd = f²g²De², the squared permittivity contrast weighted by the squares of both thickness fractions. -/
theorem r_sq_sub_four_pq_eq_weighted_contrast_sq (n1 n2 f De g Dd p q r : ℝ) (hn1 : 0 < n1) (hn2 : 0 < n2) (hf : 0 < f)
    (eDe : De = n1 ^ 2 - n2 ^ 2) (eg : g = 1 - f) (eDd : Dd = f ^ 2 * g ^ 2 * De ^ 2)
    (ep : p = n1 ^ 2 * f ^ 2) (eq : q = n2 ^ 2 * g ^ 2) (er : r = (n1 ^ 2 + n2 ^ 2) * f * g) :
    r ^ 2 - 4 * p * q = Dd := by
  subst er eq ep eDd eg eDe
  ring

/-- With xi = 2π·Ps/ls, the correction term (Dd/12)·xi² equals (π²/3)·(Ps/ls)²·f²(1 − f)²(n1² − n2²)². -/
theorem leading_correction_in_period_over_wavelength (n1 n2 Ps ls f : ℝ) (hn1 : 0 < n1) (hn2 : 0 < n2) (hPs : 0 < Ps) (hls : 0 < ls)
    (hf : 0 < f) :
    f ^ 2 * (1 - f) ^ 2 * (n1 ^ 2 - n2 ^ 2) ^ 2 / 12 * (2 * π * Ps / ls) ^ 2 = π ^ 2 / 3 * (Ps / ls) ^ 2 * f ^ 2 * (1 - f) ^ 2 * (n1 ^ 2 - n2 ^ 2) ^ 2 := by
  ring

/-- The linear function (1 − f)(n1² − n2²)·t, the expression for W in layer 1, has derivative n1² − eb with respect to t. This is the deviation of that layer's permittivity from the mean. -/
theorem layer_one_slope_eq_permittivity_deviation (n1 n2 t f g eb : ℝ) (hn1 : 0 < n1) (hn2 : 0 < n2) (ht : 0 < t) (hf : 0 < f)
    (eg : g = 1 - f) (eeb : eb = f * n1 ^ 2 + g * n2 ^ 2) :
    deriv (fun t ↦ (1 - f) * (n1 ^ 2 - n2 ^ 2) * t) t = n1 ^ 2 - eb := by
  subst eeb eg
  have hder : HasDerivAt (fun t ↦ (1 - f) * (n1 ^ 2 - n2 ^ 2) * t) _ t :=
    (hasDerivAt_id' _).const_mul ((1 - f) * (n1 ^ 2 - n2 ^ 2))
  rw [hder.deriv]
  ring

/-- The linear function f(n1² − n2²)(1 − t), the expression for W in layer 2, has derivative n2² − eb with respect to t. This is the deviation of that layer's permittivity from the mean. -/
theorem layer_two_slope_eq_permittivity_deviation (n1 n2 t f g eb : ℝ) (hn1 : 0 < n1) (hn2 : 0 < n2) (ht : 0 < t) (hf : 0 < f)
    (eg : g = 1 - f) (eeb : eb = f * n1 ^ 2 + g * n2 ^ 2) :
    deriv (fun t ↦ f * (n1 ^ 2 - n2 ^ 2) * (1 - t)) t = n2 ^ 2 - eb := by
  subst eeb eg
  have hder : HasDerivAt (fun t ↦ f * (n1 ^ 2 - n2 ^ 2) * (1 - t)) _ t :=
    ((hasDerivAt_id' _).const_sub 1).const_mul (f * (n1 ^ 2 - n2 ^ 2))
  rw [hder.deriv]
  ring

/-- The coefficient bet = n1²f³/6 + n2²(fg²/2 + g³/6) + (n1² + n2²)f²g/4 of the symmetric cell equals eb/6 − De·fg(1 + g)/12, in terms of the mean permittivity and the permittivity contrast. -/
theorem symmetric_cell_coefficient_in_mean_and_contrast (n1 n2 f De g bet eb : ℝ) (hn1 : 0 < n1) (hn2 : 0 < n2) (hf : 0 < f)
    (eDe : De = n1 ^ 2 - n2 ^ 2) (eg : g = 1 - f)
    (ebet : bet = n1 ^ 2 * f ^ 3 / 6 + n2 ^ 2 * (f * g ^ 2 / 2 + g ^ 3 / 6) + (n1 ^ 2 + n2 ^ 2) * f ^ 2 * g / 4)
    (eeb : eb = f * n1 ^ 2 + g * n2 ^ 2) :
    bet = eb / 6 - De * f * g * (1 + g) / 12 := by
  subst eeb ebet eg eDe
  ring

end AlgebraicStepsTowardTheEffectivePermittivity
